import Mathlib

/-!
# Drift velocity of a skyrmion lattice under spin-transfer torque

A lattice of axially symmetric skyrmions with unit magnetization m slides rigidly with velocity (Vx, Vy), without pinning or thermal noise. Electrons flow along +x, and us is the spin drift speed in that direction; a is the damping α and b the non-adiabaticity β. Over one lattice cell, gs = ∫m·(∂ₓm×∂ᵧm) dA = 4πQ, with Q the topological charge, and ds = ∫|∂ₓm|² dA = ∫|∂ᵧm|² dA. The quantities a, b, ds and us are positive.

Projecting the Landau–Lifshitz–Gilbert equation with adiabatic and non-adiabatic torques onto m×∂ₓm and m×∂ᵧm gives two equations of motion, taken here as given:

−gs·Vy = ds·(b·us − a·Vx),
−gs·(us − Vx) = −a·ds·Vy.

The theorems are algebraic statements about the drift velocity formulas

Vx = us·(gs² + a·b·ds²)/(gs² + a²·ds²),
Vy = us·(a − b)·gs·ds/(gs² + a²·ds²).
-/

open Real

namespace DriftVelocityOfASkyrmionLattice

/-- The drift velocity formulas satisfy the equation of motion projected onto m×∂ₓm, namely −gs·Vy = ds·(b·us − a·Vx). -/
theorem drift_velocity_satisfies_x_projection (a b ds us gs Vx Vy : ℝ) (ha : 0 < a) (hb : 0 < b) (hds : 0 < ds) (hus : 0 < us)
    (hne : gs ^ 2 + a ^ 2 * ds ^ 2 ≠ 0)
    (eVx : Vx = us * (gs ^ 2 + a * b * ds ^ 2) / (gs ^ 2 + a ^ 2 * ds ^ 2))
    (eVy : Vy = us * (a - b) * gs * ds / (gs ^ 2 + a ^ 2 * ds ^ 2)) :
    (-gs) * Vy = ds * (b * us - a * Vx) := by
  subst eVy eVx
  field_simp
  ring

/-- The drift velocity formulas satisfy the equation of motion projected onto m×∂ᵧm, namely −gs·(us − Vx) = −a·ds·Vy. -/
theorem drift_velocity_satisfies_y_projection (a b ds us gs Vx Vy : ℝ) (ha : 0 < a) (hb : 0 < b) (hds : 0 < ds) (hus : 0 < us)
    (hne : gs ^ 2 + a ^ 2 * ds ^ 2 ≠ 0)
    (eVx : Vx = us * (gs ^ 2 + a * b * ds ^ 2) / (gs ^ 2 + a ^ 2 * ds ^ 2))
    (eVy : Vy = us * (a - b) * gs * ds / (gs ^ 2 + a ^ 2 * ds ^ 2)) :
    (-gs) * (us - Vx) = (-a) * ds * Vy := by
  subst eVy eVx
  field_simp
  ring

/-- When the non-adiabaticity equals the damping, the formula for the velocity along the electron flow gives the spin drift speed us. -/
theorem longitudinal_velocity_eq_spin_drift_of_beta_eq_alpha (a ds us gs : ℝ) (ha : 0 < a) (hds : 0 < ds) (hus : 0 < us)
    (hne : gs ^ 2 + a ^ 2 * ds ^ 2 ≠ 0) :
    us * (gs ^ 2 + a * a * ds ^ 2) / (gs ^ 2 + a ^ 2 * ds ^ 2) = us := by
  field_simp

/-- When the non-adiabaticity equals the damping, the formula for the velocity across the electron flow gives zero. -/
theorem transverse_velocity_eq_zero_of_beta_eq_alpha (a ds us gs : ℝ) (ha : 0 < a) (hds : 0 < ds) (hus : 0 < us)
    (hne : gs ^ 2 + a ^ 2 * ds ^ 2 ≠ 0) :
    us * (a - a) * gs * ds / (gs ^ 2 + a ^ 2 * ds ^ 2) = 0 := by
  ring

/-- Reversing the topological charge, gs → −gs, with the other parameters fixed turns the transverse velocity Vy into −Vy. -/
theorem reversing_topological_charge_reverses_transverse_velocity (a b ds us gs Vy : ℝ) (ha : 0 < a) (hb : 0 < b) (hds : 0 < ds) (hus : 0 < us)
    (hne : gs ^ 2 + a ^ 2 * ds ^ 2 ≠ 0) (hne1 : (-gs) ^ 2 + a ^ 2 * ds ^ 2 ≠ 0)
    (eVy : Vy = us * (a - b) * gs * ds / (gs ^ 2 + a ^ 2 * ds ^ 2)) :
    us * (a - b) * (-gs) * ds / ((-gs) ^ 2 + a ^ 2 * ds ^ 2) = -Vy := by
  subst eVy
  ring

end DriftVelocityOfASkyrmionLattice
